import Mathlib

/-!
# Vapour pressure of an ideal liquid with randomly exchanged ligands

Molecules with n equivalent ligands, A or B, exchange them at random in an ideal liquid under an ideal vapour. The logarithm of a species' pure vapour pressure is linear in its number of A ligands. P is the total pressure, P_A and P_B are the pressures of the pure-A and pure-B compounds, and x is the fraction of A among the ligands in the liquid.

For n = 2, a = √P_A and b = √P_B. Elsewhere n = 3. There be = 1/(RT), hA and hB are the constant molar vaporisation enthalpies of the pure compounds, and ca and cb are the constants in P_A = ca³ exp(−hA·be) and P_B = cb³ exp(−hB·be). den is the cube root of P, and s is that of P_A/P_B. Both ys and yv denote the fraction of A among the ligands in the vapour.
-/

open Real

namespace VapourPressureOfAnIdealLiquid

/-- For two ligands per molecule, the Raoult pressure of the unscrambled mixture minus the pressure of the scrambled liquid is x(1 − x)(√P_A − √P_B)². -/
theorem raoult_sub_scrambled_pressure_two_ligands (x a b : ℝ) (hx : 0 < x) (ha : 0 < a) (hb : 0 < b) :
    x * a ^ 2 + (1 - x) * b ^ 2 - (x * a + (1 - x) * b) ^ 2 = x * (1 - x) * (a - b) ^ 2 := by
  ring

/-- For three ligands per molecule, the apparent vaporisation enthalpy −d ln P/d(1/(RT)) at fixed x is the mean of the two pure enthalpies, weighted by the ligand fractions in the vapour. -/
theorem apparent_enthalpy_eq_vapour_weighted_mean (x be hA hB ca cb den ys : ℝ) (hx : 0 < x) (hbe : 0 < be) (hhA : 0 < hA) (hhB : 0 < hB)
    (hca : 0 < ca) (hcb : 0 < cb) (hne : den ≠ 0)
    (eden : den = x * ca * exp ((-hA) * be / 3) + (1 - x) * cb * exp ((-hB) * be / 3))
    (eys : ys = x * ca * exp ((-hA) * be / 3) / den) :
    -deriv (fun be ↦ 3 * log (x * ca * exp ((-hA) * be / 3) + (1 - x) * cb * exp ((-hB) * be / 3))) be = ys * hA + (1 - ys) * hB := by
  subst eys eden
  have hder : HasDerivAt (fun be ↦ 3 * log (x * ca * exp ((-hA) * be / 3) + (1 - x) * cb * exp ((-hB) * be / 3))) _ be :=
    ((((((hasDerivAt_id' _).const_mul (-hA)).div_const 3).exp.const_mul (x * ca)).fun_add ((((hasDerivAt_id' _).const_mul (-hB)).div_const 3).exp.const_mul ((1 - x) * cb))).log (by positivity)).const_mul 3
  rw [hder.deriv]
  grind

/-- For three ligands per molecule, the derivative of ln(P/P_B) with respect to x, times the difference yv − x between the A fractions of vapour and liquid, equals 3(s − 1)²/s · yv(1 − yv). -/
theorem log_pressure_slope_mul_vapour_enrichment (x s yv : ℝ) (hx : 0 < x) (hs : 0 < s) (hne : 1 + x * (s - 1) ≠ 0)
    (eyv : yv = x * s / (1 + x * (s - 1))) :
    deriv (fun x ↦ 3 * log (1 + x * (s - 1))) x * (yv - x) = 3 * (s - 1) ^ 2 / s * yv * (1 - yv) := by
  subst eyv
  have hder : HasDerivAt (fun x ↦ 3 * log (1 + x * (s - 1))) _ x :=
    ((((hasDerivAt_id' _).mul_const (s - 1)).const_add 1).log hne).const_mul 3
  rw [hder.deriv]
  grind

end VapourPressureOfAnIdealLiquid
